import Mathlib

/-!
# Depletion of a lateral diamond JFET channel: one-site model and continuous channel

A p-type diamond channel lies between two n-type gates, with abrupt one-sided junctions at x = ±a; a is half the channel width and x is measured from the midplane. The gate bias is zero. Nn is the uniform net acceptor density, V the built-in voltage, and kap = q·Nn/ε, with elementary charge q and permittivity ε. Ws = √(2εV/(q·Nn)) is the depletion length.

The following expressions, from Poisson's equation and Gauss's law, are taken as given. For a < Ws the channel is fully depleted, with potential V − kap·(a² − x²)/2 measured from that of a neutral channel. For a > Ws it holds holes, free or bound to acceptors. Their number per unit gate area is 2·Nn·(a − Ws) in the continuous channel, and Nn·(a² − Ws²)/a in a model with one midplane site whose cell spans −a/2 to a/2.
-/

open Real

namespace DepletionOfALateralDiamondJfet

/-- The parabolic potential V − kap·(a² − x²)/2 of the fully depleted channel has derivative kap·a/2 with respect to x at the cell face x = a/2. -/
theorem depleted_potential_slope_at_cell_face (a V kap : ℝ) (ha : 0 < a) (hV : 0 < V) (hkap : 0 < kap) :
    deriv (fun x ↦ V - kap * (a ^ 2 - x ^ 2) / 2) (a / 2) = kap * a / 2 := by
  have hder : HasDerivAt (fun x ↦ V - kap * (a ^ 2 - x ^ 2) / 2) _ (a / 2) :=
    (((((hasDerivAt_id' _).fun_pow 2).const_sub (a ^ 2)).const_mul kap).div_const 2).const_sub V
  rw [hder.deriv]
  ring

/-- The one-site expression for the holes per unit gate area, Nn·(a² − Ws²)/a, equals the continuous-channel expression 2·Nn·(a − Ws) multiplied by (a + Ws)/(2a). -/
theorem one_site_sheet_density_eq_continuous_times_factor (a Ws Nn : ℝ) (ha : 0 < a) (hWs : 0 < Ws) (hNn : 0 < Nn) :
    Nn * (a ^ 2 - Ws ^ 2) / a = 2 * Nn * (a - Ws) * (a + Ws) / (2 * a) := by
  ring

end DepletionOfALateralDiamondJfet
